import Mathlib

/-!
# Velocity rescaling of a vibrating molecule: steps towards the flying ice cube

A classical, non-rotating N₂ molecule translates and vibrates harmonically (angular frequency ω, reduced mass μ). After every interval τ, velocity rescaling resets its kinetic energy K to K₀; th = ωτ, cv = cos(th). Just after rescaling, qv is the stretch times √(μω²/(2K₀)), and pv is the stretching velocity times √(μ/(2K₀)).

With negligible translational energy, r (pv times its value just before the next rescaling) satisfies r² = K/K₀. Each step sends r+1 to cv·(r+1) for r>0, and to 2(1+cv)−cv·(r+1) for r<0. For 0<cv<√2−1, the values rA>0 and rB<0 form a two-step cycle; dd is the amplitude of K/K₀−1 on it.

When W = qv²−ln(1−pv²) is much smaller than |cv|, phase averaging gives the drift equation dW/dx = −W²·sin²(th)/4, where x counts rescalings, treated as continuous. Wv is the initial W, and Wsol its value at x. The map and drift equation are premises.
-/

open Real

namespace VelocityRescalingOfAVibratingMolecule

/-- The two cycle values satisfy rA + 1 = 2(1 + cv) − cv·(rB + 1): the formula for the r < 0 branch of the map sends rB to rA. -/
theorem negative_branch_maps_second_cycle_value_to_first (cv rA rB : ℝ) (hcv : 0 < cv) (erA : rA = 2 * (1 + cv) / (1 + cv ^ 2) - 1)
    (erB : rB = 2 * (1 + cv) * cv / (1 + cv ^ 2) - 1) :
    rA + 1 = 2 * (1 + cv) - cv * (rB + 1) := by
  subst erB erA
  field_simp
  ring

/-- At the cycle value rA, the relative kinetic energy deviation K/K₀ − 1 = rA² − 1 equals dd = 4cv(1 − cv²)/(1 + cv²)². -/
theorem kinetic_energy_deviation_at_first_cycle_value (cv dd rA : ℝ) (hcv : 0 < cv) (edd : dd = 4 * cv * (1 - cv ^ 2) / (1 + cv ^ 2) ^ 2)
    (erA : rA = 2 * (1 + cv) / (1 + cv ^ 2) - 1) :
    rA ^ 2 - 1 = dd := by
  subst erA edd
  field_simp
  ring

/-- At the cycle value rB, the relative kinetic energy deviation K/K₀ − 1 = rB² − 1 equals −dd. -/
theorem kinetic_energy_deviation_at_second_cycle_value (cv dd rB : ℝ) (hcv : 0 < cv) (edd : dd = 4 * cv * (1 - cv ^ 2) / (1 + cv ^ 2) ^ 2)
    (erB : rB = 2 * (1 + cv) * cv / (1 + cv ^ 2) - 1) :
    rB ^ 2 - 1 = -dd := by
  subst erB edd
  field_simp
  ring

/-- The function Wsol = Wv/(1 + x·Wv·sin²(th)/4) has derivative −Wsol²·sin²(th)/4 with respect to the number of rescalings x, for x > 0. -/
theorem algebraic_decay_solves_drift_equation (th x Wv Wsol : ℝ) (hth : 0 < th) (hx : 0 < x) (hWv : 0 < Wv)
    (hne : 1 + x * Wv * (sin th) ^ 2 / 4 ≠ 0)
    (eWsol : Wsol = Wv / (1 + x * Wv * (sin th) ^ 2 / 4)) :
    deriv (fun x ↦ Wv / (1 + x * Wv * (sin th) ^ 2 / 4)) x = (-Wsol ^ 2) * (sin th) ^ 2 / 4 := by
  subst eWsol
  have hder : HasDerivAt (fun x ↦ Wv / (1 + x * Wv * (sin th) ^ 2 / 4)) _ x :=
    (hasDerivAt_const _ Wv).fun_div (((((hasDerivAt_id' _).mul_const Wv).mul_const ((sin th) ^ 2)).div_const 4).const_add 1) hne
  rw [hder.deriv]
  field_simp
  ring

/-- For sin(th) ≠ 0, the decay law Wv/(1 + x·Wv·sin²(th)/4) takes the value Wv/2 at x = 4/(Wv·sin²(th)) rescalings. -/
theorem algebraic_decay_halving_count (th Wv : ℝ) (hth : 0 < th) (hWv : 0 < Wv)
    (hne : 1 + 4 / (Wv * (sin th) ^ 2) * Wv * (sin th) ^ 2 / 4 ≠ 0)
    (hne1 : Wv * (sin th) ^ 2 ≠ 0) :
    Wv / (1 + 4 / (Wv * (sin th) ^ 2) * Wv * (sin th) ^ 2 / 4) = Wv / 2 := by
  grind

/-- After one interval, K/K₀ is the translational part 1 − pv² plus the vibrational part (pv·cos(th) − qv·sin(th))². For positive qv and pv, the derivative of K/K₀ − 1 with respect to th at th = 0 is −2·qv·pv. -/
theorem kinetic_energy_deviation_slope_at_zero_interval (pv qv : ℝ) (hpv : 0 < pv) (hqv : 0 < qv) :
    deriv (fun th ↦ 1 - pv ^ 2 + (pv * cos th - qv * sin th) ^ 2 - 1) 0 = (-2) * qv * pv := by
  have hder : HasDerivAt (fun th ↦ 1 - pv ^ 2 + (pv * cos th - qv * sin th) ^ 2 - 1) _ 0 :=
    (((((hasDerivAt_id' _).cos.const_mul pv).fun_sub ((hasDerivAt_id' _).sin.const_mul qv)).fun_pow 2).const_add (1 - pv ^ 2)).sub_const 1
  rw [hder.deriv]
  simp
  ring

end VelocityRescalingOfAVibratingMolecule
